import Mathlib

/-!
# Gutzwiller approximation to the periodic Anderson model at infinite U

The periodic Anderson model at infinite U and zero temperature is treated in the Gutzwiller approximation, with M flavours, M electrons per site, local hybridisation V and constant conduction density of states ρ per site and flavour. The f occupation is n per site and nu = n/M per flavour. The approximation multiplies V² by q = (1 − n)/(1 − n/M), giving the renormalised hybridisation vt = √q·V; v stands for √ρ·V. The bare f level lies at −af < 0, the renormalised level at y. A lower-band state lying x > 0 below y belongs to the conduction energy ε = y − x + vt²/x. With r the ratio of x at the band bottom to x at the band top, the energy is stationary in n when af + y = M·v²·(1 − 1/M)·ln r/(1 − nu)². These relations are taken as given.
-/

open Real

namespace GutzwillerApproximationToThePeriodicAnderson

/-- The derivative of the renormalisation factor q with respect to the f occupation n is −(1 − 1/M)/(1 − nu)². -/
theorem renormalisation_factor_slope (n M nu : ℝ) (hn : 0 < n) (hM : 0 < M) (hne : 1 - n / M ≠ 0) (hne1 : (1 - nu) ^ 2 ≠ 0)
    (enu : nu = n / M) :
    deriv (fun n ↦ (1 - n) / (1 - n / M)) n = (-(1 - 1 / M)) / (1 - nu) ^ 2 := by
  subst enu
  have hder : HasDerivAt (fun n ↦ (1 - n) / (1 - n / M)) _ n :=
    ((hasDerivAt_id' _).const_sub 1).fun_div (((hasDerivAt_id' _).div_const M).const_sub 1) hne
  rw [hder.deriv]
  ring

/-- For M ≠ 1, the derivative of q with respect to n at n = 1 is −M/(M − 1). -/
theorem renormalisation_factor_slope_at_unit_occupation (M : ℝ) (hM : 0 < M) (hne : 1 - 1 / M ≠ 0) (hne1 : M - 1 ≠ 0) :
    deriv (fun n ↦ (1 - n) / (1 - n / M)) 1 = (-M) / (M - 1) := by
  have hder : HasDerivAt (fun n ↦ (1 - n) / (1 - n / M)) _ 1 :=
    ((hasDerivAt_id' _).const_sub 1).fun_div (((hasDerivAt_id' _).div_const M).const_sub 1) (by positivity)
  rw [hder.deriv]
  field_simp
  ring

/-- At fixed y and vt, the derivative of the conduction energy ε = y − x + vt²/x with respect to the distance x below the renormalised f level is −(1 + vt²/x²). -/
theorem conduction_energy_derivative_along_lower_band (x vt y : ℝ) (hx : 0 < x) (hvt : 0 < vt) :
    deriv (fun x ↦ y - x + vt ^ 2 / x) x = -(1 + vt ^ 2 / x ^ 2) := by
  have hder : HasDerivAt (fun x ↦ y - x + vt ^ 2 / x) _ x :=
    ((hasDerivAt_id' _).const_sub y).fun_add ((hasDerivAt_const _ (vt ^ 2)).fun_div (hasDerivAt_id' _) (by positivity))
  rw [hder.deriv]
  ring

/-- The expression that the stationarity condition gives for ln r, (af + y)(1 − nu)²/[M·v²·(1 − 1/M)], equals (M − 1)·af/(M²·v²) times the two factors 1 + y/af and [1 + (1 − n)/(M − 1)]². -/
theorem stationary_log_ratio_factorisation (n M v af y nu : ℝ) (hn : 0 < n) (hM : 0 < M) (hv : 0 < v) (haf : 0 < af)
    (hne : M * v ^ 2 * (1 - 1 / M) ≠ 0) (hne1 : M - 1 ≠ 0) (enu : nu = n / M) :
    (af + y) * (1 - nu) ^ 2 / (M * v ^ 2 * (1 - 1 / M)) = (M - 1) * af / (M ^ 2 * v ^ 2) * (1 + y / af) * (1 + (1 - n) / (M - 1)) ^ 2 := by
  subst enu
  field_simp
  ring

end GutzwillerApproximationToThePeriodicAnderson
